import Mathlib

/-!
# Plastic shear profile and hardening of a metal layer between impenetrable interfaces

A metal layer occupying 0 ≤ y ≤ d is sheared quasistatically, at small strain, by a rising uniform stress τ. It has shear modulus mu, constant yield stress τ₀ and defect energy density ½·mu·ell²·(∂g/∂y)², where g is the plastic shear at height y and ell is a material length. Both faces are impenetrable to slip, so g vanishes there. With the excess stress s = τ − τ₀ > 0, flow requires ∂²g/∂y² = −s/(mu·ell²), giving the profile g = s·y·(d − y)/(2·mu·ell²). Its thickness average gb satisfies s = Hs·gb, where Hs = 12·mu·ell²/d² is the hardening modulus, the slope of τ against gb. The symbol gp denotes the same profile expressed through gb. The theorems take these expressions as given and check algebra and calculus steps on them.
-/

open Real

namespace PlasticShearProfileAndHardeningOf

/-- The twice-integrated form −s·y²/(2·mu·ell²) + A·y, with A = s·d/(2·mu·ell²), equals the plastic shear profile g = s·y·(d − y)/(2·mu·ell²). -/
theorem integrated_profile_factors_into_parabola (y d mu ell s g : ℝ) (hy : 0 < y) (hd : 0 < d) (hmu : 0 < mu) (hell : 0 < ell)
    (hs : 0 < s) (eg : g = s * y * (d - y) / (2 * mu * ell ^ 2)) :
    (-s) * y ^ 2 / (2 * mu * ell ^ 2) + s * d * y / (2 * mu * ell ^ 2) = g := by
  subst eg
  ring

/-- The parabolic plastic shear profile is zero at the interface y = 0. -/
theorem plastic_shear_vanishes_at_lower_interface (d mu ell s : ℝ) (hd : 0 < d) (hmu : 0 < mu) (hell : 0 < ell) (hs : 0 < s) :
    s * 0 * (d - 0) / (2 * mu * ell ^ 2) = 0 := by
  ring

/-- The parabolic plastic shear profile is zero at the interface y = d. -/
theorem plastic_shear_vanishes_at_upper_interface (d mu ell s : ℝ) (hd : 0 < d) (hmu : 0 < mu) (hell : 0 < ell) (hs : 0 < s) :
    s * d * (d - d) / (2 * mu * ell ^ 2) = 0 := by
  ring

/-- With Hs = 12·mu·ell²/d², the series combination mu·Hs/(mu + Hs), which is the slope of stress against total mean shear above yield, equals mu/(1 + d²/(12·ell²)). -/
theorem series_modulus_in_terms_of_thickness (d mu ell Hs : ℝ) (hd : 0 < d) (hmu : 0 < mu) (hell : 0 < ell)
    (eHs : Hs = 12 * mu * ell ^ 2 / d ^ 2) :
    mu * Hs / (mu + Hs) = mu / (1 + d ^ 2 / (12 * ell ^ 2)) := by
  subst eHs
  field_simp
  ring

/-- Replacing the excess stress by Hs·gb, with Hs = 12·mu·ell²/d², turns the parabolic profile into gp = 6·gb·y·(d − y)/d², which contains neither mu nor ell. -/
theorem profile_in_terms_of_mean_plastic_shear (y d mu ell gb Hs gp : ℝ) (hy : 0 < y) (hd : 0 < d) (hmu : 0 < mu) (hell : 0 < ell)
    (hgb : 0 < gb) (eHs : Hs = 12 * mu * ell ^ 2 / d ^ 2)
    (egp : gp = 6 * gb * y * (d - y) / d ^ 2) :
    Hs * gb * y * (d - y) / (2 * mu * ell ^ 2) = gp := by
  subst egp eHs
  field_simp
  ring

/-- The derivative of the profile 6·gb·y·(d − y)/d² with respect to y is 6·gb·(d − 2y)/d². -/
theorem plastic_shear_gradient_is_linear_in_height (y d gb : ℝ) (hy : 0 < y) (hd : 0 < d) (hgb : 0 < gb) :
    deriv (fun y ↦ 6 * gb * y * (d - y) / d ^ 2) y = 6 * gb * (d - 2 * y) / d ^ 2 := by
  have hder : HasDerivAt (fun y ↦ 6 * gb * y * (d - y) / d ^ 2) _ y :=
    (((hasDerivAt_id' _).const_mul (6 * gb)).fun_mul ((hasDerivAt_id' _).const_sub d)).div_const (d ^ 2)
  rw [hder.deriv]
  ring

/-- At mid-thickness, y = d/2, the profile 6·gb·y·(d − y)/d² equals 3/2 times the mean plastic shear gb. -/
theorem mid_thickness_shear_is_three_halves_of_mean (d gb : ℝ) (hd : 0 < d) (hgb : 0 < gb) :
    6 * gb * (d / 2) * (d - d / 2) / d ^ 2 = 3 * gb / 2 := by
  field_simp
  ring

/-- At the interface y = 0, the derivative of the profile 6·gb·y·(d − y)/d² with respect to y is 6·gb/d. -/
theorem plastic_shear_gradient_at_lower_interface (d gb : ℝ) (hd : 0 < d) (hgb : 0 < gb) :
    deriv (fun y ↦ 6 * gb * y * (d - y) / d ^ 2) 0 = 6 * gb / d := by
  have hder : HasDerivAt (fun y ↦ 6 * gb * y * (d - y) / d ^ 2) _ 0 :=
    (((hasDerivAt_id' _).const_mul (6 * gb)).fun_mul ((hasDerivAt_id' _).const_sub d)).div_const (d ^ 2)
  rw [hder.deriv]
  field_simp
  ring

end PlasticShearProfileAndHardeningOf
